import Mathlib

/-!
# Screening in the Kα and Lα line energies and in the 2p spin–orbit doublet

The L₂–L₃ edge separation of an atom such as molybdenum is the spin–orbit splitting of its 2p level. In atomic units, with frozen one-electron levels, the 2p electron is modelled by the potential energy V(r) = −z/r + u. Here z is the effective charge (nuclear charge minus the 2p screening constant) and u is a constant due to outer charge. The nonrelativistic levels of this potential are u − z²/(2n²). The actual 1s and 3d levels are offset from these by +d, a separate value for each.

The symbols n and l are the principal and orbital quantum numbers, and a is the fine-structure constant. Taken as given are the spin–orbit coupling a²z/(2r³) L·S, the hydrogenic average ⟨r⁻³⟩ = z³/(n³l(l + 1/2)(l + 1)), and the eigenvalues [j(j + 1) − l(l + 1) − 3/4]/2 of L·S for total angular momentum j.
-/

open Real

namespace ScreeningInTheKAndL

/-- With the 2p level at u − z²/8 and the 1s level at u − z²/2 + d, the Kα energy E(2p) − E(1s) equals (3/8)(z² − 8d/3), independent of u. -/
theorem k_alpha_energy_with_1s_offset (z u d : ℝ) (hz : 0 < z) :
    u - z ^ 2 / 8 - (u - z ^ 2 / 2 + d) = 3 / 8 * (z ^ 2 - 8 * d / 3) := by
  ring

/-- With the 3d level at u − z²/18 + d and the 2p level at u − z²/8, the Lα energy E(3d) − E(2p) equals (1/2)(1/4 − 1/9)(z² + 72d/5), independent of u. -/
theorem l_alpha_energy_with_3d_offset (z u d : ℝ) (hz : 0 < z) :
    u - z ^ 2 / 18 + d - (u - z ^ 2 / 8) = 1 / 2 * (1 / 4 - 1 / 9) * (z ^ 2 + 72 * d / 5) := by
  ring

/-- For j = l + 1/2, the eigenvalue expression for L·S reduces to l/2. -/
theorem l_dot_s_eigenvalue_for_j_eq_l_plus_half (l : ℝ) (hl : 0 < l) :
    ((l + 1 / 2) * (l + 3 / 2) - l * (l + 1) - 3 / 4) / 2 = l / 2 := by
  ring

/-- For j = l − 1/2, the eigenvalue expression for L·S reduces to −(l + 1)/2. -/
theorem l_dot_s_eigenvalue_for_j_eq_l_minus_half (l : ℝ) (hl : 0 < l) :
    ((l - 1 / 2) * (l + 1 / 2) - l * (l + 1) - 3 / 4) / 2 = (-(l + 1)) / 2 := by
  ring

/-- For positive z, l, n and a, the product of the coupling factor a²z/2, the hydrogenic ⟨r⁻³⟩ and the difference l + 1/2 of the L·S eigenvalues equals z⁴a²/(2n³l(l + 1)), the leading-order doublet splitting. -/
theorem spin_orbit_splitting_quartic_in_effective_charge (z l n a : ℝ) (hz : 0 < z) (hl : 0 < l) (hn : 0 < n) (ha : 0 < a) :
    a ^ 2 * z / 2 * z ^ 3 / (n ^ 3 * l * (l + 1 / 2) * (l + 1)) * (l + 1 / 2) = z ^ 4 * a ^ 2 / (2 * n ^ 3 * l * (l + 1)) := by
  field_simp

/-- For z > 0, the factor z⁴ of the leading-order splitting has logarithmic derivative 4/z with respect to the effective charge z. -/
theorem log_derivative_of_effective_charge_fourth_power (z : ℝ) (hz : 0 < z) :
    deriv (fun z ↦ log (z ^ 4)) z = 4 / z := by
  have hder : HasDerivAt (fun z ↦ log (z ^ 4)) _ z :=
    ((hasDerivAt_id' _).fun_pow 4).log (by positivity)
  rw [hder.deriv]
  field_simp
  ring

end ScreeningInTheKAndL
